import Mathlib

/-!
# Contribution of one bath oscillator to barrier escape above the crossover temperature

A particle with mass-weighted coordinate q escapes over a parabolic barrier while linearly coupled to harmonic oscillators. One oscillator, with frequency w1, coupling c1 and coordinate X, adds the potential ½·w1²(X − c1·q/w1²)². It contributes (c1²/w1²)·s/(s² + w1²) to the Laplace-transformed friction kernel γ̂(s). The inverse temperature is bt = 1/(k_B·T).

In the first theorem, s is a Matsubara frequency, and x and y are the Fourier amplitudes of the oscillator's and the particle's thermal paths at that frequency, taken real.

In the second, s is the Laplace variable, which in the rate calculation is the growth rate of the unstable barrier mode. At q = 0, X and its momentum P are independent thermal Gaussians with variances 1/(bt·w1²) and 1/bt. The oscillator contributes c1·(s·X + P)/(s² + w1²) to the Laplace-transformed random force. All variables in the theorems are positive reals.
-/

open Real

namespace ContributionOfOneBathOscillatorTo

/-- The oscillator's kinetic and potential terms in the fluctuation action equal (s² + w1²) times the square of the shifted amplitude x − c1·y/(s² + w1²), plus a remainder. The remainder is s·y² times the oscillator's contribution to γ̂(s). -/
theorem complete_square_in_bath_amplitude (s w1 c1 x y : ℝ) (hs : 0 < s) (hw1 : 0 < w1) (hc1 : 0 < c1) (hx : 0 < x) (hy : 0 < y) :
    s ^ 2 * x ^ 2 + w1 ^ 2 * (x - c1 * y / w1 ^ 2) ^ 2 = (s ^ 2 + w1 ^ 2) * (x - c1 * y / (s ^ 2 + w1 ^ 2)) ^ 2 + y ^ 2 * c1 ^ 2 * s ^ 2 / (w1 ^ 2 * (s ^ 2 + w1 ^ 2)) := by
  field_simp
  ring

/-- The coordinate and momentum terms in the variance of one oscillator's Laplace-transformed random force add up to that oscillator's contribution to γ̂(s), divided by bt·s. -/
theorem random_force_variance_term_eq_friction_term_div_beta_s (s w1 c1 bt : ℝ) (hs : 0 < s) (hw1 : 0 < w1) (hc1 : 0 < c1) (hbt : 0 < bt) :
    (c1 * s / (s ^ 2 + w1 ^ 2)) ^ 2 / (bt * w1 ^ 2) + (c1 / (s ^ 2 + w1 ^ 2)) ^ 2 / bt = c1 ^ 2 / w1 ^ 2 * s / (s ^ 2 + w1 ^ 2) / (bt * s) := by
  field_simp

end ContributionOfOneBathOscillatorTo
